import Mathlib

/-!
# Restoring a one in a DRAM cell with an underboosted wordline

A DRAM cell of constant capacitance C1 is charged, without leakage, through a square-law n-channel transistor of gain g (A/V²) and constant threshold V_T. The wordline voltage V_PP and bitline voltage V_BL are fixed; V_s is the stored voltage and t the time.

With an underboosted wordline (V_BL ≥ V_PP − V_T), the deficit u = V_PP − V_T − V_s drives the current g·u²/2. U is the starting deficit, and usol is the deficit at time t, U/(1 + g·U·t/(2·C1)). lam is a scale factor; r and s are factors by which the deficit is divided.

With a boosted wordline, d = V_PP − V_T − V_BL is positive and the current is g·x·(x + 2·d)/2, where x = V_BL − V_s. w is the starting value of x, and wsol is its value at time t.
-/

open Real

namespace RestoringAOneInADram

/-- For t > 0, the deficit u(t) = U/(1 + g·U·t/(2·C1)) satisfies the charge balance −C1·du/dt = g·u²/2. -/
theorem underboosted_deficit_satisfies_charge_balance (U g C1 t usol : ℝ) (hU : 0 < U) (hg : 0 < g) (hC1 : 0 < C1) (ht : 0 < t)
    (eusol : usol = U / (1 + g * U * t / (2 * C1))) :
    (-C1) * deriv (fun t ↦ U / (1 + g * U * t / (2 * C1))) t = g * usol ^ 2 / 2 := by
  subst eusol
  have hder : HasDerivAt (fun t ↦ U / (1 + g * U * t / (2 * C1))) _ t :=
    (hasDerivAt_const _ U).fun_div ((((hasDerivAt_id' _).const_mul (g * U)).div_const (2 * C1)).const_add 1) (by positivity)
  rw [hder.deriv]
  field_simp
  ring

/-- Along the underboosted restoring curve, where du/dt is nonzero, the local time constant −u/(du/dt) equals t + 2·C1/(g·U). -/
theorem local_time_constant_grows_linearly (U g C1 t usol : ℝ) (hU : 0 < U) (hg : 0 < g) (hC1 : 0 < C1) (ht : 0 < t)
    (hne : deriv (fun t ↦ U / (1 + g * U * t / (2 * C1))) t ≠ 0)
    (eusol : usol = U / (1 + g * U * t / (2 * C1))) :
    (-usol) / deriv (fun t ↦ U / (1 + g * U * t / (2 * C1))) t = t + 2 * C1 / (g * U) := by
  subst eusol
  have hder : HasDerivAt (fun t ↦ U / (1 + g * U * t / (2 * C1))) _ t :=
    (hasDerivAt_const _ U).fun_div ((((hasDerivAt_id' _).const_mul (g * U)).div_const (2 * C1)).const_add 1) (by positivity)
  rw [hder.deriv]
  field_simp
  ring

/-- The underboosted restoring curve that starts from lam·U has, at time t, lam times the value that the curve starting from U has at time lam·t. -/
theorem restoring_curve_scaling (U g C1 t lam : ℝ) (hU : 0 < U) (hg : 0 < g) (hC1 : 0 < C1) (ht : 0 < t) (hlam : 0 < lam) :
    lam * U / (1 + g * (lam * U) * t / (2 * C1)) = lam * (U / (1 + g * U * (lam * t) / (2 * C1))) := by
  ring

/-- The function G(r) = r − 1 satisfies G(r·s) = G(r) + r·G(s), the additivity relation for duration times starting deficit when the deficit is reduced by r and then by s. -/
theorem factor_minus_one_satisfies_duration_additivity (r s : ℝ) (hr : 0 < r) (hs : 0 < s) :
    r * s - 1 = r - 1 + r * (s - 1) := by
  ring

/-- The time needed to deliver the charge C1·(U − U/r) at the constant starting current g·U²/2, multiplied by U, equals (2·C1/g)·(r − 1)/r. -/
theorem scaled_duration_at_starting_current (U g C1 r : ℝ) (hU : 0 < U) (hg : 0 < g) (hC1 : 0 < C1) (hr : 0 < r) :
    U * C1 * (U - U / r) / (g * U ^ 2 / 2) = 2 * C1 / g * (r - 1) / r := by
  field_simp

/-- The time needed to deliver the charge C1·(U − U/r) at the constant final current g·(U/r)²/2, multiplied by U, equals (2·C1/g)·r·(r − 1). -/
theorem scaled_duration_at_final_current (U g C1 r : ℝ) (hU : 0 < U) (hg : 0 < g) (hC1 : 0 < C1) (hr : 0 < r) :
    U * C1 * (U - U / r) / (g * (U / r) ^ 2 / 2) = 2 * C1 / g * r * (r - 1) := by
  field_simp

/-- At fixed time t, the derivative of the voltage gained, U − u(t), with respect to the starting deficit U is 1 − 1/(1 + g·U·t/(2·C1))². -/
theorem voltage_gain_sensitivity_to_starting_deficit (U g C1 t : ℝ) (hU : 0 < U) (hg : 0 < g) (hC1 : 0 < C1) (ht : 0 < t) :
    deriv (fun U ↦ U - U / (1 + g * U * t / (2 * C1))) U = 1 - 1 / (1 + g * U * t / (2 * C1)) ^ 2 := by
  have hder : HasDerivAt (fun U ↦ U - U / (1 + g * U * t / (2 * C1))) _ U :=
    (hasDerivAt_id' _).fun_sub ((hasDerivAt_id' _).fun_div (((((hasDerivAt_id' _).const_mul g).mul_const t).div_const (2 * C1)).const_add 1) (by positivity))
  rw [hder.deriv]
  ring

/-- For a boosted wordline and t > 0, the curve x(t) = 1/((1/w + 1/(2·d))·exp(g·d·t/C1) − 1/(2·d)) satisfies the charge balance −C1·dx/dt = g·x·(x + 2·d)/2 wherever its denominator is nonzero. -/
theorem boosted_deficit_satisfies_charge_balance (g C1 t d w wsol : ℝ) (hg : 0 < g) (hC1 : 0 < C1) (ht : 0 < t) (hd : 0 < d) (hw : 0 < w)
    (hne : (1 / w + 1 / (2 * d)) * exp (g * d * t / C1) - 1 / (2 * d) ≠ 0)
    (ewsol : wsol = 1 / ((1 / w + 1 / (2 * d)) * exp (g * d * t / C1) - 1 / (2 * d))) :
    (-C1) * deriv (fun t ↦ 1 / ((1 / w + 1 / (2 * d)) * exp (g * d * t / C1) - 1 / (2 * d))) t = g * wsol * (wsol + 2 * d) / 2 := by
  subst ewsol
  have hder : HasDerivAt (fun t ↦ 1 / ((1 / w + 1 / (2 * d)) * exp (g * d * t / C1) - 1 / (2 * d))) _ t :=
    (hasDerivAt_const _ 1).fun_div (((((hasDerivAt_id' _).const_mul (g * d)).div_const C1).exp.const_mul (1 / w + 1 / (2 * d))).sub_const (1 / (2 * d))) hne
  rw [hder.deriv]
  grind

end RestoringAOneInADram
